import Mathlib

/-!
# Confinement energies and the stopping radius of a photoetched quantum dot

A spherical semiconductor dot is photoetched and shrinks as long as a photon can create an electron–hole pair. Electron and hole have isotropic parabolic bands with positive effective masses massA and massB, and meet infinite walls at the surface; Coulomb interaction and internal fields are neglected. A carrier of mass m in a dot of radius a then has the lowest confinement energy π²·hb²/(2·m·a²), where hb is the reduced Planck constant ħ. This formula is taken as given.

confS is the sum of the electron's and hole's confinement energies, and muS is their reduced mass. D = hν − E_g > 0 is the photon energy minus the bulk gap; etching stops when confS reaches D. RwS = π·hb/√(2·massA·D) is the electron-only radius, at which the electron's confinement energy alone equals D. It omits the hole's share and is not the true stopping radius.
-/

open Real

namespace ConfinementEnergiesAndTheStoppingRadius

/-- At the electron-only radius RwS, the electron's and hole's confinement energies together exceed D, the photon energy above the gap, by (massA/massB)·D. -/
theorem pair_confinement_excess_at_electron_only_radius (massA massB hb D RwS : ℝ) (hmassA : 0 < massA) (hmassB : 0 < massB) (hhb : 0 < hb)
    (hD : 0 < D) (eRwS : RwS = π * hb / √(2 * massA * D)) :
    π ^ 2 * hb ^ 2 / (2 * massA * RwS ^ 2) + π ^ 2 * hb ^ 2 / (2 * massB * RwS ^ 2) - D = massA / massB * D := by
  subst eRwS
  field_simp
  rw [Real.sq_sqrt (by positivity)]
  ring

/-- In a dot of radius a, the sum confS of the electron's and hole's confinement energies equals π²·hb²/(2·muS·a²), with the reduced mass muS = massA·massB/(massA + massB). -/
theorem pair_confinement_energy_in_terms_of_reduced_mass (a massA massB hb confS muS : ℝ) (ha : 0 < a) (hmassA : 0 < massA) (hmassB : 0 < massB)
    (hhb : 0 < hb)
    (econfS : confS = π ^ 2 * hb ^ 2 / (2 * massA * a ^ 2) + π ^ 2 * hb ^ 2 / (2 * massB * a ^ 2))
    (emuS : muS = massA * massB / (massA + massB)) :
    confS = π ^ 2 * hb ^ 2 / (2 * muS * a ^ 2) := by
  subst emuS econfS
  field_simp
  ring

/-- The derivative of the electron-only radius RwS with respect to D, divided by RwS, equals −1/(2·D), whatever the electron mass massA. -/
theorem relative_sensitivity_of_electron_only_radius_to_photon_energy (massA hb D RwS : ℝ) (hmassA : 0 < massA) (hhb : 0 < hb) (hD : 0 < D)
    (eRwS : RwS = π * hb / √(2 * massA * D)) :
    deriv (fun D ↦ π * hb / √(2 * massA * D)) D / RwS = (-1) / (2 * D) := by
  subst eRwS
  have hder : HasDerivAt (fun D ↦ π * hb / √(2 * massA * D)) _ D :=
    (hasDerivAt_const _ (π * hb)).fun_div (((hasDerivAt_id' _).const_mul (2 * massA)).sqrt (by positivity)) (by positivity)
  rw [hder.deriv]
  field_simp
  rw [Real.sq_sqrt (by positivity)]
  ring

end ConfinementEnergiesAndTheStoppingRadius
